# Path-guessing advantage and fringe visibility satisfy D² + V² ≤ 1 for equally weighted paths and a unitary which-way detector

## How much path knowledge can coexist with fringes?

A particle takes two paths with equal weight, and a qubit serves as which-way detector. The qubit starts in $|0\rangle$, stays there if the particle takes path one, and is rotated to $c|0\rangle+s|1\rangle$ if the particle takes path two, with $c,s$ real, $s\ge 0$ and $c^2+s^2=1$. A suitable measurement on the qubit lets me guess the path with probability $(1+s)/2$, while the fringes keep visibility $|c|$. The squares of $s$ and $|c|$ add up to one.

I'd like to see that this is a real limit. If the detector has any finite dimension, starts in a mixed state and is read out by any two-outcome measurement, do the squares still add up to at most one? I am after a complete derivation, and a version that Lean has checked.

## A quadratic that never becomes negative

Yes. The proof combines positivity with a discriminant, and a choice of phase finishes it.

Let $R$ be the detector's density matrix and $U$ a unitary. The detector is left in $R$ on path one and in $URU^*$ on path two. Let $G$ be a matrix with $-1\le G\le 1$. The effects $(1+G)/2$ and $(1-G)/2$ stand for the guesses "path one" and "path two". With equally likely paths, the guess is right with probability
$$\tfrac12\operatorname{tr}\!\big(\tfrac{1+G}{2}R\big)+\tfrac12\operatorname{tr}\!\big(\tfrac{1-G}{2}URU^*\big)=\frac{1+D}{2},\qquad D=\tfrac12\operatorname{tr}\big(G(R-URU^*)\big).$$

With a phase $\varphi$ on path two, one output port of the balanced interferometer fires with probability
$$\tfrac14\operatorname{tr}\big((1+e^{i\varphi}U)R(1+e^{i\varphi}U)^*\big)=\tfrac12\big(1+\operatorname{Re}(e^{i\varphi}\operatorname{tr}UR)\big).$$
Its extreme values are $(1\pm V)/2$ with $V=|\operatorname{tr}UR|$. Their difference divided by their sum is $V$, the usual fringe visibility.

Now put $A=1-U$, $B=1+U$, $r=\operatorname{Re}\operatorname{tr}UR$, and let $t$ be real. If $P\ge0$, write $P=C^*C$. Then $\operatorname{tr}(PXRX^*)=\operatorname{tr}\big((CX)R(CX)^*\big)\ge0$ for every matrix $X$. Use this for $P=1-G$ with $X=tA+B$ and for $P=1+G$ with $X=tA-B$, and add:
$$0\le 2t^2\operatorname{tr}(ARA^*)+2\operatorname{tr}(BRB^*)-2t\operatorname{tr}\big(G(ARB^*+BRA^*)\big).$$

Multiplying out gives $ARB^*+BRA^*=2(R-URU^*)$, $\operatorname{tr}ARA^*=2-2r$ and $\operatorname{tr}BRB^*=2+2r$. After division by four,
$$0\le(1-r)t^2-2Dt+(1+r)\qquad\text{for all real }t.$$
The discriminant is therefore not positive: $4D^2-4(1-r)(1+r)\le0$, or $D^2+r^2\le1$. If $r=1$, the expression is linear in $t$, which forces $D=0$ and agrees with the same inequality.

Finally, replace $U$ by $e^{i\varphi}U$. This leaves $URU^*$, and hence $D$, unchanged, and a suitable $\varphi$ turns $\operatorname{tr}UR$ into $|\operatorname{tr}UR|=V$. So $D^2+V^2\le1$.

## What the Lean theorems say

The main theorem is `duality`. The detector's basis is indexed by a finite type `n`, and its operators are complex matrices.

- `IsDensity R` says that $R$ is positive semidefinite with trace one.
- `Uᴴ * U = 1` is unitarity, since the matrices are square and finite.
- `(1 - G).PosSemidef` and `(1 + G).PosSemidef` express $-1\le G\le1$. They make $G$ Hermitian, so `duality` does not assume that separately.
- `marked U R` is $URU^*$, `advantage G U R` is $D$, and `visibility U R` is $V$.

`advantage` takes a real part by definition. For Hermitian $G$ the trace is already real, and `guess_probability` proves that the success probability is $(1+D)/2$. A negative $D$ means guessing worse than chance. `fringe_extrema` proves that $(1\pm V)/2$ are attained as the maximum and minimum of `fringe`. Both theorems assume that $R$ is a density matrix and $U$ is unitary.

Englert's duality relation is the inequality for the distinguishability, which is the advantage of the best measurement. It follows from `duality`, which bounds every admissible $G$, the best one included. The file does not define that optimum or compute it.

The model has two equally weighted paths, a finite-dimensional detector and a lossless unitary interaction. Path one leaves the detector alone. If instead the two paths act on an initial state $R_0$ by unitaries $U_1$ and $U_2$, take $R=U_1R_0U_1^*$ and $U=U_2U_1^*$. The particle does not appear as a separate tensor factor: `fringe` is defined by the port probability above. Within this model, the theorem puts a number on complementarity in quantum mechanics, because path information in the detector limits the interference contrast.

`duality_witness` covers the opening qubit. It checks all the hypotheses and finds $D=s$ and $V=|c|$ whenever $c^2+s^2=1$, so the bound is attained at every visibility from zero to one.

```lean
import Mathlib

open Matrix
open scoped ComplexOrder

namespace WhichWayDuality

noncomputable section

variable {n : Type*} [Fintype n] [DecidableEq n]

/-- A density matrix: positive semidefinite with unit trace. -/
structure IsDensity (R : Matrix n n ℂ) : Prop where
  pos : R.PosSemidef
  trace_one : R.trace = 1

/-- The detector state `U R U*` after the particle took the second path. -/
def marked (U R : Matrix n n ℂ) : Matrix n n ℂ := U * R * Uᴴ

/-- The path-guessing advantage: half the real part of `tr (G (R - U R U*))`. -/
def advantage (G U R : Matrix n n ℂ) : ℝ := (trace (G * (R - marked U R))).re / 2

/-- The fringe visibility `|tr (U R)|`. -/
def visibility (U R : Matrix n n ℂ) : ℝ := ‖trace (U * R)‖

/-- The detection probability at one output port of a balanced interferometer
with phase `φ` on the second path. -/
def fringe (U R : Matrix n n ℂ) (φ : ℝ) : ℝ :=
  (trace ((1 + Complex.exp (φ * Complex.I) • U) * R *
    (1 + Complex.exp (φ * Complex.I) • U)ᴴ)).re / 4

/-- A unitary path marking takes density matrices to density matrices. -/
theorem marked_density {U R : Matrix n n ℂ} (hR : IsDensity R) (hU : Uᴴ * U = 1) :
    IsDensity (marked U R) := by
  refine ⟨hR.pos.mul_mul_conjTranspose_same U, ?_⟩
  rw [marked, trace_mul_comm, ← Matrix.mul_assoc, hU, Matrix.one_mul, hR.trace_one]

/-- Guessing the path with the effects `(1 ± G)/2` succeeds with probability
`(1 + advantage)/2` when both paths are equally likely. -/
theorem guess_probability {G U R : Matrix n n ℂ} (hR : IsDensity R) (hU : Uᴴ * U = 1)
    (hG : G.IsHermitian) :
    trace (((1 / 2 : ℂ) • (1 + G)) * R) / 2 +
      trace (((1 / 2 : ℂ) • (1 - G)) * marked U R) / 2 =
      (((1 + advantage G U R) / 2 : ℝ) : ℂ) := by
  have hQ := marked_density hR hU
  have hreal : ((trace (G * (R - marked U R))).re : ℂ) = trace (G * (R - marked U R)) := by
    apply Complex.conj_eq_iff_re.mp
    change star (trace (G * (R - marked U R))) = _
    rw [← trace_conjTranspose, conjTranspose_mul, conjTranspose_sub,
      hR.pos.isHermitian.eq, hQ.pos.isHermitian.eq, hG.eq, trace_mul_comm]
  unfold advantage
  push_cast
  rw [hreal]
  simp only [Matrix.smul_mul, trace_smul, smul_eq_mul, Matrix.add_mul, Matrix.sub_mul,
    Matrix.mul_sub, Matrix.one_mul, trace_add, trace_sub, hR.trace_one, hQ.trace_one]
  ring

/-- For a density matrix `R` and a unitary `W`, the real part of `tr ((1 + W) R (1 + W)*)` is `2 + 2
Re tr (W R)`. -/
theorem trace_sandwich {W R : Matrix n n ℂ} (hR : IsDensity R) (hW : Wᴴ * W = 1) :
    (trace ((1 + W) * R * (1 + W)ᴴ)).re = 2 + 2 * (trace (W * R)).re := by
  have e : (1 + W) * R * (1 + W)ᴴ = R + W * R + R * Wᴴ + marked W R := by
    rw [conjTranspose_add, conjTranspose_one, marked]
    noncomm_ring
  have h2 : trace (R * Wᴴ) = star (trace (W * R)) := by
    rw [← trace_conjTranspose, conjTranspose_mul, hR.pos.isHermitian.eq]
  rw [e, trace_add, trace_add, trace_add, h2, hR.trace_one, (marked_density hR hW).trace_one]
  simp
  ring

/-- A phase factor times its conjugate is one. -/
lemma phase_mul (φ : ℝ) :
    star (Complex.exp (φ * Complex.I)) * Complex.exp (φ * Complex.I) = 1 := by
  rw [Complex.star_def, ← Complex.exp_conj, ← Complex.exp_add]
  simp

/-- A unitary times a phase factor is unitary. -/
lemma phase_unitary {U : Matrix n n ℂ} (hU : Uᴴ * U = 1) (φ : ℝ) :
    (Complex.exp (φ * Complex.I) • U)ᴴ * (Complex.exp (φ * Complex.I) • U) = 1 := by
  rw [conjTranspose_smul, Matrix.smul_mul, Matrix.mul_smul, smul_smul, hU, phase_mul, one_smul]

/-- Some phase factor turns a complex number into its modulus. -/
lemma exists_phase (z : ℂ) : ∃ φ : ℝ, Complex.exp (φ * Complex.I) * z = ‖z‖ := by
  refine ⟨-z.arg, ?_⟩
  have h := Complex.norm_mul_exp_arg_mul_I z
  have e : Complex.exp (((-z.arg : ℝ) : ℂ) * Complex.I) *
      Complex.exp (z.arg * Complex.I) = 1 := by
    rw [← Complex.exp_add]
    simp
  linear_combination (-Complex.exp (((-z.arg : ℝ) : ℂ) * Complex.I)) * h + (‖z‖ : ℂ) * e

/-- As the phase varies, the detection probability has maximum `(1 + V)/2` and
minimum `(1 - V)/2`, where `V` is the visibility. -/
theorem fringe_extrema {U R : Matrix n n ℂ} (hR : IsDensity R) (hU : Uᴴ * U = 1) :
    IsGreatest (Set.range (fringe U R)) ((1 + visibility U R) / 2) ∧
      IsLeast (Set.range (fringe U R)) ((1 - visibility U R) / 2) := by
  have hf : ∀ φ : ℝ, fringe U R φ =
      (1 + (Complex.exp (φ * Complex.I) * trace (U * R)).re) / 2 := by
    intro φ
    rw [fringe, trace_sandwich hR (phase_unitary hU φ), Matrix.smul_mul, trace_smul, smul_eq_mul]
    ring
  have hb : ∀ φ : ℝ, |(Complex.exp (φ * Complex.I) * trace (U * R)).re| ≤ visibility U R := by
    intro φ
    refine (Complex.abs_re_le_norm _).trans ?_
    rw [norm_mul, Complex.norm_exp_ofReal_mul_I, one_mul, visibility]
  obtain ⟨φ, hφ⟩ := exists_phase (trace (U * R))
  refine ⟨⟨⟨φ, ?_⟩, ?_⟩, ⟨⟨φ + Real.pi, ?_⟩, ?_⟩⟩
  · rw [hf, hφ, Complex.ofReal_re, visibility]
  · rintro _ ⟨θ, rfl⟩
    rw [hf]
    linarith [(abs_le.mp (hb θ)).2]
  · have e : Complex.exp (((φ + Real.pi : ℝ) : ℂ) * Complex.I) * trace (U * R) =
        -(‖trace (U * R)‖ : ℂ) := by
      rw [Complex.ofReal_add, add_mul, Complex.exp_add, Complex.exp_pi_mul_I, ← hφ]
      ring
    rw [hf, e, Complex.neg_re, Complex.ofReal_re, visibility]
    ring
  · rintro _ ⟨θ, rfl⟩
    rw [hf]
    linarith [(abs_le.mp (hb θ)).1]

open scoped MatrixOrder in
/-- The trace of `P X R X*` has nonnegative real part for positive `P` and `R`. -/
lemma trace_mul_nonneg {P R : Matrix n n ℂ} (hP : P.PosSemidef) (hR : R.PosSemidef)
    (X : Matrix n n ℂ) : 0 ≤ (trace (P * (X * R * Xᴴ))).re := by
  obtain ⟨B, hB⟩ := CStarAlgebra.nonneg_iff_eq_star_mul_self.mp
    (Matrix.nonneg_iff_posSemidef.mpr hP)
  rw [star_eq_conjTranspose] at hB
  have h := (hR.mul_mul_conjTranspose_same (B * X)).trace_nonneg
  have e : trace (Bᴴ * B * (X * R * Xᴴ)) = trace (B * X * R * (B * X)ᴴ) := by
    rw [conjTranspose_mul, Matrix.mul_assoc Bᴴ, trace_mul_comm Bᴴ]
    simp only [Matrix.mul_assoc]
  rw [hB, e]
  exact (Complex.le_def.mp h).1

/-- The squared advantage plus the squared real part of `tr (U R)` is at most one. -/
theorem duality_re {G U R : Matrix n n ℂ} (hR : IsDensity R) (hU : Uᴴ * U = 1)
    (hG₁ : (1 - G).PosSemidef) (hG₂ : (1 + G).PosSemidef) :
    advantage G U R ^ 2 + (trace (U * R)).re ^ 2 ≤ 1 := by
  have hA := trace_sandwich (W := -U) hR (by simp [hU])
  have hn : (trace (-U * R)).re = -(trace (U * R)).re := by simp
  rw [hn] at hA
  have hB := trace_sandwich hR hU
  -- a quadratic in `t` that is nonnegative by positivity of `1 - G` and `1 + G`
  have key : ∀ t : ℝ, 0 ≤ (1 - (trace (U * R)).re) * (t * t) +
      (-2 * advantage G U R) * t + (1 + (trace (U * R)).re) := by
    intro t
    have h1 := trace_mul_nonneg hG₁ hR.pos ((t : ℂ) • (1 + -U) + (1 + U))
    have h2 := trace_mul_nonneg hG₂ hR.pos ((t : ℂ) • (1 + -U) - (1 + U))
    have hs : star (t : ℂ) = t := Complex.conj_ofReal t
    have e : (1 - G) * (((t : ℂ) • (1 + -U) + (1 + U)) * R *
          ((t : ℂ) • (1 + -U) + (1 + U))ᴴ) +
        (1 + G) * (((t : ℂ) • (1 + -U) - (1 + U)) * R * ((t : ℂ) • (1 + -U) - (1 + U))ᴴ) =
        ((2 * t ^ 2 : ℝ) : ℂ) • ((1 + -U) * R * (1 + -U)ᴴ) +
        ((2 : ℝ) : ℂ) • ((1 + U) * R * (1 + U)ᴴ) -
        ((4 * t : ℝ) : ℂ) • (G * (R - marked U R)) := by
      push_cast
      simp only [marked, conjTranspose_add, conjTranspose_sub, conjTranspose_smul,
        conjTranspose_neg, conjTranspose_one, hs, Matrix.mul_add, Matrix.add_mul,
        Matrix.mul_sub, Matrix.sub_mul, Matrix.smul_mul, Matrix.mul_smul, Matrix.neg_mul,
        Matrix.mul_neg, Matrix.one_mul, Matrix.mul_one, Matrix.mul_assoc]
      module
    have h := congrArg (fun M => (trace M).re) e
    simp only [trace_add, trace_sub, trace_smul, smul_eq_mul, Complex.add_re, Complex.sub_re,
      Complex.re_ofReal_mul] at h
    rw [hA, hB] at h
    unfold advantage
    linarith
  have hd := discrim_le_zero key
  unfold discrim at hd
  linarith

/-- For a density matrix `R`, a unitary `U` and `-1 ≤ G ≤ 1`, the squares of the path-guessing
advantage and of the fringe visibility add up to at most one. -/
theorem duality {G U R : Matrix n n ℂ} (hR : IsDensity R) (hU : Uᴴ * U = 1)
    (hG₁ : (1 - G).PosSemidef) (hG₂ : (1 + G).PosSemidef) :
    advantage G U R ^ 2 + visibility U R ^ 2 ≤ 1 := by
  -- a phase on `U` makes the overlap real and leaves the marked state unchanged
  obtain ⟨φ, hφ⟩ := exists_phase (trace (U * R))
  have h := duality_re hR (phase_unitary hU φ) hG₁ hG₂
  have hm : marked (Complex.exp (φ * Complex.I) • U) R = marked U R := by
    rw [marked, conjTranspose_smul, Matrix.smul_mul, Matrix.smul_mul, Matrix.mul_smul,
      smul_smul, mul_comm, phase_mul, one_smul, marked]
  rw [advantage, hm, Matrix.smul_mul, trace_smul, smul_eq_mul, hφ, Complex.ofReal_re] at h
  exact h

/-- A qubit detector prepared in its first basis state. -/
def qubitR : Matrix (Fin 2) (Fin 2) ℂ := !![1, 0; 0, 0]

/-- The real qubit matrix with rows `(c, -s)` and `(s, c)`. -/
def qubitU (c s : ℝ) : Matrix (Fin 2) (Fin 2) ℂ := !![(c : ℂ), -s; s, c]

/-- The qubit observable with rows `(s, -c)` and `(-c, -s)`. -/
def qubitG (c s : ℝ) : Matrix (Fin 2) (Fin 2) ℂ := !![(s : ℂ), -c; -c, -s]

/-- A Hermitian matrix with square one is at most one. -/
lemma posSemidef_of_sq {G : Matrix n n ℂ} (hG : Gᴴ = G) (h2 : G * G = 1) :
    (1 - G).PosSemidef := by
  have e1 : (1 - G) * (1 - G) = 1 - G - G + G * G := by noncomm_ring
  have e : 1 - G = ((1 / 2 : ℝ) : ℂ) • ((1 - G)ᴴ * (1 - G)) := by
    rw [conjTranspose_sub, conjTranspose_one, hG, e1, h2]
    push_cast
    module
  rw [e]
  exact (posSemidef_conjTranspose_mul_self _).smul (Complex.zero_le_real.mpr (by norm_num))

/-- For `c² + s² = 1` the qubit detector meets all hypotheses of the duality relation,
with advantage `s` and visibility `|c|`. -/
theorem duality_witness (c s : ℝ) (h : c ^ 2 + s ^ 2 = 1) :
    IsDensity qubitR ∧ (qubitU c s)ᴴ * qubitU c s = 1 ∧
      (1 - qubitG c s).PosSemidef ∧ (1 + qubitG c s).PosSemidef ∧
      advantage (qubitG c s) (qubitU c s) qubitR = s ∧
      visibility (qubitU c s) qubitR = |c| := by
  have hC : (c : ℂ) ^ 2 + (s : ℂ) ^ 2 = 1 := by exact_mod_cast h
  have hR : qubitR = qubitRᴴ * qubitR := by
    ext i j
    fin_cases i <;> fin_cases j <;> simp [qubitR, Matrix.mul_apply, Fin.sum_univ_succ]
  have hG : (qubitG c s)ᴴ = qubitG c s := by
    ext i j
    fin_cases i <;> fin_cases j <;> simp [qubitG]
  have hG2 : qubitG c s * qubitG c s = 1 := by
    ext i j
    fin_cases i <;> fin_cases j <;> simp [qubitG, Matrix.mul_apply, Fin.sum_univ_succ]
    all_goals (first | linear_combination hC | ring)
  refine ⟨⟨?_, by simp [qubitR, trace_fin_two]⟩, ?_, posSemidef_of_sq hG hG2, ?_, ?_, ?_⟩
  · rw [hR]
    exact posSemidef_conjTranspose_mul_self _
  · ext i j
    fin_cases i <;> fin_cases j <;> simp [qubitU, Matrix.mul_apply, Fin.sum_univ_succ]
    all_goals (first | linear_combination hC | ring)
  · rw [← sub_neg_eq_add]
    exact posSemidef_of_sq (by rw [conjTranspose_neg, hG]) (by rw [neg_mul_neg, hG2])
  · have e : trace (qubitG c s * (qubitR - marked (qubitU c s) qubitR)) =
        ((2 * s : ℝ) : ℂ) := by
      have hUH : (qubitU c s)ᴴ = !![(c : ℂ), s; -s, c] := by
        ext i j
        fin_cases i <;> fin_cases j <;> simp [qubitU]
      rw [marked, hUH, Matrix.mul_sub, trace_sub]
      simp only [qubitG, qubitU, qubitR, Matrix.mul_fin_two, Matrix.trace_fin_two_of]
      push_cast
      linear_combination (s : ℂ) * hC
    rw [advantage, e, Complex.ofReal_re]
    ring
  · have e : trace (qubitU c s * qubitR) = (c : ℂ) := by
      simp [qubitU, qubitR, trace_fin_two]
    rw [visibility, e, Complex.norm_real, Real.norm_eq_abs]

end

end WhichWayDuality
```

```lean
#print axioms WhichWayDuality.guess_probability
-- 'WhichWayDuality.guess_probability' depends on axioms: [propext, Classical.choice, Quot.sound]
#print axioms WhichWayDuality.fringe_extrema
-- 'WhichWayDuality.fringe_extrema' depends on axioms: [propext, Classical.choice, Quot.sound]
#print axioms WhichWayDuality.duality
-- 'WhichWayDuality.duality' depends on axioms: [propext, Classical.choice, Quot.sound]
```

## How the Lean proof follows the algebra

`marked_density` shows that $URU^*$ is again a density matrix. `trace_sandwich` computes $\operatorname{tr}\big((1+W)R(1+W)^*\big)=2+2\operatorname{Re}\operatorname{tr}WR$ for unitary $W$. It is used with $W=e^{i\varphi}U$ for the fringe, and with $W=\pm U$ for the outer coefficients of the quadratic.

`trace_mul_nonneg` is the positivity step, with the factorisation $P=C^*C$ (the code calls the factor `B`). In `duality_re`, which has the same hypotheses as `duality`, `h1` and `h2` are its two applications. The identity `e` is the expansion of their sum: `simp only` multiplies out the products and `module` compares the coefficients. Taking traces gives `key`, the quadratic in $t$. `discrim_le_zero` then supplies the discriminant inequality, including the case where the leading coefficient vanishes.

`exists_phase` picks $\varphi=-\arg z$ to turn a complex number $z$ into $|z|$, and `phase_unitary` keeps $e^{i\varphi}U$ unitary. `duality` applies `duality_re` to this matrix, with `hm` recording that the marked state has not changed. `fringe_extrema` uses the same phase for the maximum and adds $\pi$ for the minimum.

For the qubit, $R-URU^*=sG$ and $G^2=1$, which gives $D=\tfrac12\operatorname{tr}(sG^2)=s$. `posSemidef_of_sq` obtains the bounds on $G$ from $1-G=\tfrac12(1-G)^2$, applied to $G$ and to $-G$.

## The same quantities in a numerical simulation

Given arrays `R` and `U`, both sides of the trade-off take a few lines of NumPy:

```python
V = abs(np.trace(U @ R))
delta = R - U @ R @ U.conj().T
D = 0.5 * np.abs(np.linalg.eigvalsh(delta)).sum()
```

This `D` is the largest advantage. It belongs to the $G$ that has the eigenvectors of `delta` and the signs of its eigenvalues. If `D**2 + V**2` exceeds one by more than rounding error, the likely causes are a density matrix that is not normalised, a `U` that is not unitary, or a missing factor of one half.
